import Mathlib

/-!
# Optimal nitrogen binding in ammonia synthesis

Ammonia is synthesised on a family of metal surfaces with equivalent sites and non-interacting adsorbates. The dissociative adsorption N₂ + 2* ⇌ 2N*, with reaction energy ΔE per N₂, limits the rate. Its forward barrier is linear in ΔE with slope a. Adsorbed nitrogen is in equilibrium with gaseous NH₃ and H₂.

Adsorbates other than nitrogen have a total coverage of b times that of the empty sites. In the temperature theorem they are absent, and the energy of maximum rate is ΔE_opt = 2(t·ss − hs) + 2·ks·t·log w. Here t is the temperature, ks the Boltzmann constant and w = (1 − a)p(NH₃)/(a·p(H₂)^(3/2)), with partial pressures divided by 1 bar. The constants hs and ss come from the standard free energy ΔE/2 + hs − t·ss of NH₃ + * ⇌ N* + 3/2 H₂.
-/

open Real

namespace OptimalNitrogenBindingInAmmoniaSynthesis

/-- If the ratio of nitrogen-covered to empty sites is a(1 + b)/(1 − a), the nitrogen coverage equals the slope a of the barrier–energy relation. -/
theorem nitrogen_coverage_eq_barrier_slope (a b : ℝ) (ha : 0 < a) (hb : 0 < b) (hne : 1 + b + a * (1 + b) / (1 - a) ≠ 0)
    (hne1 : 1 - a ≠ 0) :
    a * (1 + b) / (1 - a) / (1 + b + a * (1 + b) / (1 - a)) = a := by
  field_simp
  ring

/-- At fixed partial pressures, the derivative of the optimal reaction energy ΔE_opt with respect to temperature is (ΔE_opt + 2·hs)/t. -/
theorem deriv_optimal_energy_wrt_temperature (t w hs ss ks : ℝ) (ht : 0 < t) (hw : 0 < w) (hhs : 0 < hs) (hss : 0 < ss) (hks : 0 < ks) :
    deriv (fun t ↦ 2 * (t * ss - hs) + 2 * ks * t * log w) t = (2 * (t * ss - hs) + 2 * ks * t * log w + 2 * hs) / t := by
  have hder : HasDerivAt (fun t ↦ 2 * (t * ss - hs) + 2 * ks * t * log w) _ t :=
    ((((hasDerivAt_id' _).mul_const ss).sub_const hs).const_mul 2).fun_add (((hasDerivAt_id' _).const_mul (2 * ks)).mul_const (log w))
  rw [hder.deriv]
  field_simp
  ring

end OptimalNitrogenBindingInAmmoniaSynthesis
